import Mathlib

/-!
# Local-field factors for spontaneous emission by a polarizable ion in a dielectric cavity

An ion emits as a point dipole centred in a small spherical cavity of radius Rs; near fields are electrostatic. The host's relative permittivity is es = n² (n: refractive index) if transparent; if absorbing, it has imaginary part eim and modulus emod. om is the angular frequency, cs the vacuum light speed, e0s the vacuum permittivity, Ef the applied field along the dipole, r the distance from the centre, th the polar angle. u = p/(4π·e0s·Rs³) for total dipole p; ps is the magnitude of the apparent dipole seen from outside. av = α/(4π·e0s·Rs³) for the ion's background polarizability α; ahs is its host-matching value. The reaction field is gs·u. Lr, Lv and Ls = 3es/Ds are the empty-cavity, virtual-cavity and polarizable-ion local-field factors, where Ds = 2es+1−2av(es−1). The radiative rate relative to vacuum is n times the factor squared.
-/

open Real

namespace LocalFieldFactorsForSpontaneousEmission

/-- With the local field Lr·Ef + gs·u and the apparent dipole Lr·u − es(es − 1)·Ef/(2es + 1), in units of 4π·e0s·Rs³, the inside and outside potentials agree at r = Rs. -/
theorem potential_continuous_at_cavity_wall (es u Ef th Rs : ℝ) (hes : 0 < es) (hu : 0 < u) (hEf : 0 < Ef) (hth : 0 < th)
    (hRs : 0 < Rs) :
    (u * Rs ^ 3 / Rs ^ 2 - (3 * es / (2 * es + 1) * Ef + 2 * (es - 1) / (2 * es + 1) * u) * Rs) * cos th = ((3 * es / (2 * es + 1) * u - es * (es - 1) / (2 * es + 1) * Ef) * Rs ^ 3 / (es * Rs ^ 2) - Ef * Rs) * cos th := by
  field_simp
  ring

/-- At r = Rs, the radial derivative of the inside potential equals es times that of the outside potential, so the normal displacement is continuous. -/
theorem normal_displacement_continuous_at_cavity_wall (es u Ef th Rs : ℝ) (hes : 0 < es) (hu : 0 < u) (hEf : 0 < Ef) (hth : 0 < th)
    (hRs : 0 < Rs) :
    deriv (fun r ↦ (u * Rs ^ 3 / r ^ 2 - (3 * es / (2 * es + 1) * Ef + 2 * (es - 1) / (2 * es + 1) * u) * r) * cos th) Rs = es * deriv (fun r ↦ ((3 * es / (2 * es + 1) * u - es * (es - 1) / (2 * es + 1) * Ef) * Rs ^ 3 / (es * r ^ 2) - Ef * r) * cos th) Rs := by
  have hder1 : HasDerivAt (fun r ↦ (u * Rs ^ 3 / r ^ 2 - (3 * es / (2 * es + 1) * Ef + 2 * (es - 1) / (2 * es + 1) * u) * r) * cos th) _ Rs :=
    (((hasDerivAt_const _ (u * Rs ^ 3)).fun_div ((hasDerivAt_id' _).fun_pow 2) (by positivity)).fun_sub ((hasDerivAt_id' _).const_mul (3 * es / (2 * es + 1) * Ef + 2 * (es - 1) / (2 * es + 1) * u))).mul_const (cos th)
  have hder2 : HasDerivAt (fun r ↦ ((3 * es / (2 * es + 1) * u - es * (es - 1) / (2 * es + 1) * Ef) * Rs ^ 3 / (es * r ^ 2) - Ef * r) * cos th) _ Rs :=
    (((hasDerivAt_const _ ((3 * es / (2 * es + 1) * u - es * (es - 1) / (2 * es + 1) * Ef) * Rs ^ 3)).fun_div (((hasDerivAt_id' _).fun_pow 2).const_mul es) (by positivity)).fun_sub ((hasDerivAt_id' _).const_mul Ef)).mul_const (cos th)
  rw [hder1.deriv, hder2.deriv]
  field_simp
  ring

/-- The reaction-field factor gs = 2(es − 1)/(2es + 1) equals 1 − 3/(2es + 1). -/
theorem reaction_factor_alternative_form (es gs : ℝ) (hes : 0 < es) (egs : gs = 2 * (es - 1) / (2 * es + 1)) :
    gs = 1 - 3 / (2 * es + 1) := by
  subst egs
  field_simp
  ring

/-- The prefactor of the near-field dissipation density, multiplied by 8π/(3Rs³), gives the absorbed power om·eim·ps²/(12π·e0s·emod²·Rs³). The factor 8π/(3Rs³) is taken as the given value of the integral of (1 + 3cos²th)/r⁶ outside the cavity. -/
theorem near_field_absorbed_power_from_volume_factor (Rs om ps e0s eim emod : ℝ) (hRs : 0 < Rs) (hom : 0 < om) (hps : 0 < ps) (he0s : 0 < e0s)
    (heim : 0 < eim) (hemod : 0 < emod) :
    om * e0s * eim / 2 * ps ^ 2 / ((4 * π * e0s) ^ 2 * emod ^ 2) * 8 * π / (3 * Rs ^ 3) = om * eim * ps ^ 2 / (12 * π * e0s * emod ^ 2 * Rs ^ 3) := by
  field_simp
  ring

/-- The near-field absorbed power divided by the vacuum Larmor power of a dipole of the same magnitude ps equals eim/(emod²·x³), where x = om·Rs/cs. -/
theorem absorbed_power_over_larmor_power (Rs om ps e0s cs eim emod : ℝ) (hRs : 0 < Rs) (hom : 0 < om) (hps : 0 < ps)
    (he0s : 0 < e0s) (hcs : 0 < cs) (heim : 0 < eim) (hemod : 0 < emod) :
    om * eim * ps ^ 2 / (12 * π * e0s * emod ^ 2 * Rs ^ 3) / (om ^ 4 * ps ^ 2 / (12 * π * e0s * cs ^ 3)) = eim / (emod ^ 2 * (om * Rs / cs) ^ 3) := by
  field_simp

/-- The empty-cavity factor Lr divided by 1 − av·gs equals the polarizable-ion factor Ls = 3es/Ds. -/
theorem polarizable_ion_factor_from_empty_cavity_factor (es av Lr Ds Ls gs : ℝ) (hes : 0 < es) (hav : 0 < av) (hne : Ds ≠ 0)
    (hne1 : 1 - av * gs ≠ 0) (eLr : Lr = 3 * es / (2 * es + 1))
    (eDs : Ds = 2 * es + 1 - 2 * av * (es - 1)) (eLs : Ls = 3 * es / Ds)
    (egs : gs = 2 * (es - 1) / (2 * es + 1)) :
    Lr / (1 - av * gs) = Ls := by
  subst egs eLs eDs eLr
  field_simp

/-- The ratio (Ls/Lr)² of the polarizable-ion radiative rate to the empty-cavity rate has derivative 4(es − 1)/(2es + 1) with respect to av at av = 0. -/
theorem first_order_rate_correction_coefficient (es : ℝ) (hes : 0 < es) (hne : 2 * es + 1 - 2 * 0 * (es - 1) ≠ 0) :
    deriv (fun av ↦ (3 * es / (2 * es + 1 - 2 * av * (es - 1)) / (3 * es / (2 * es + 1))) ^ 2) 0 = 4 * (es - 1) / (2 * es + 1) := by
  have hder : HasDerivAt (fun av ↦ (3 * es / (2 * es + 1 - 2 * av * (es - 1)) / (3 * es / (2 * es + 1))) ^ 2) _ 0 :=
    (((hasDerivAt_const _ (3 * es)).fun_div ((((hasDerivAt_id' _).const_mul 2).mul_const (es - 1)).const_sub (2 * es + 1)) (by positivity)).div_const (3 * es / (2 * es + 1))).fun_pow 2
  rw [hder.deriv]
  grind

/-- When av takes the Clausius–Mossotti value ahs = (es − 1)/(es + 2), the denominator Ds equals 9es/(es + 2). -/
theorem denominator_at_host_matching_polarizability (es ahs : ℝ) (hes : 0 < es) (eahs : ahs = (es - 1) / (es + 2)) :
    2 * es + 1 - 2 * ahs * (es - 1) = 9 * es / (es + 2) := by
  subst eahs
  field_simp
  ring

/-- At av = ahs, the polarizable-ion local-field factor equals the virtual-cavity factor Lv = (es + 2)/3. -/
theorem host_matching_ion_gives_virtual_cavity_factor (es Lv ahs : ℝ) (hes : 0 < es) (hne : 2 * es + 1 - 2 * ahs * (es - 1) ≠ 0)
    (eLv : Lv = (es + 2) / 3) (eahs : ahs = (es - 1) / (es + 2)) :
    3 * es / (2 * es + 1 - 2 * ahs * (es - 1)) = Lv := by
  subst eahs eLv
  grind

/-- The expression 1 + 4(1 + 2av)/Ds for the logarithmic slope of the radiative rate against refractive index at fixed av equals 7/3 at av = ahs. -/
theorem host_matching_slope_eq_seven_thirds (es ahs : ℝ) (hes : 0 < es) (hne : 2 * es + 1 - 2 * ahs * (es - 1) ≠ 0)
    (eahs : ahs = (es - 1) / (es + 2)) :
    1 + 4 * (1 + 2 * ahs) / (2 * es + 1 - 2 * ahs * (es - 1)) = 7 / 3 := by
  subst eahs
  grind

/-- Subtracting 7/3 from the expression 1 + 4es/(es + 2) for the logarithmic slope of the virtual-cavity rate against refractive index leaves 8(es − 1)/(3(es + 2)). -/
theorem virtual_cavity_slope_minus_seven_thirds (es : ℝ) (hes : 0 < es) :
    1 + 4 * es / (es + 2) - 7 / 3 = 8 * (es - 1) / (3 * (es + 2)) := by
  field_simp
  ring

end LocalFieldFactorsForSpontaneousEmission
